import Mathlib

/-!
# Kittel stripes in a ferroelectric film: harmonic energy coefficient and the face-coupling factor

A ferroelectric film of thickness t between two dielectrics splits into stripes of width ww with fixed polarization ±P, separated by thin flat walls, without free charge. The bound charge on a face is a square wave. Its odd harmonic n = 2m + 1 (m is real in the theorems) has amplitude σₙ = 4P/(nπ) and wavenumber kₙ = nπ/ww. This harmonic's electrostatic energy per film area is σₙ²/(2kₙ) divided by ε₀ and a dielectric factor.

Treating the two faces as independent gives the Kittel width w₀. To first order in exp(−a), their coupling shifts the width by a relative amount proportional to (1 + a)·exp(−a). Here a = πrt/w₀ is the decay exponent of the fundamental harmonic across the film, and r = √(εx/εz), with εx and εz the film's in-plane and normal background relative permittivities.
-/

open Real

namespace KittelStripesInAFerroelectricFilm

/-- For a positive stripe width ww and nonzero n = 2m + 1, the squared charge amplitude per unit polarization, (4/(nπ))², divided by twice the wavenumber nπ/ww equals 8·ww/(π³n³). -/
theorem harmonic_energy_coefficient (ww m : ℝ) (hww : 0 < ww) (hne : 2 * (2 * m + 1) * π / ww ≠ 0)
    (hne1 : (2 * m + 1) * π ≠ 0) (hne2 : π ^ 3 * (2 * m + 1) ^ 3 ≠ 0) :
    (4 / ((2 * m + 1) * π)) ^ 2 / (2 * (2 * m + 1) * π / ww) = 8 * ww / (π ^ 3 * (2 * m + 1) ^ 3) := by
  field_simp
  ring

/-- For a > 0, the factor (1 + a)·exp(−a) in the first-order shift of the stripe width has derivative −a·exp(−a) with respect to a. -/
theorem deriv_width_shift_factor (a : ℝ) (ha : 0 < a) :
    deriv (fun a ↦ (1 + a) * exp (-a)) a = (-a) * exp (-a) := by
  have hder : HasDerivAt (fun a ↦ (1 + a) * exp (-a)) _ a :=
    ((hasDerivAt_id' _).const_add 1).fun_mul (hasDerivAt_id' _).fun_neg.exp
  rw [hder.deriv]
  ring

end KittelStripesInAFerroelectricFilm
